import Mathlib

/-!
# Nitrogen coverage and added oxide during nitridation of a silicon carbide interface

A gas oxidises the interface of oxidised silicon carbide and deposits nitrogen on its equivalent sites. A free site becomes occupied at the constant rate a, an occupied site becomes free at the constant rate b. Only free sites produce oxide, so dx/dt = v0·(1−y), where t is the annealing time, y the nitrogen coverage (fraction of occupied sites), x the added oxide thickness and v0 the constant growth rate of a nitrogen-free interface. Initially x and y vanish.

With the stationary coverage ys = a/(a+b) and the time constant T = 1/(a+b), the theorems start from the expressions y = ys·(1−exp(−t/T)) and x = v0·[(1−ys)·t + ys·T·(1−exp(−t/T))]. The late-time asymptote of x has intercept X = v0·a/(a+b)² and slope vinf = v0·b/(a+b). The parameters a, b and v0 are positive, except that b = 0 in the loss-free case.
-/

open Real

namespace NitrogenCoverageAndAddedOxideDuring

/-- For t > 0, the time derivative of the coverage y = ys·(1 − exp(−t/T)) equals the gain on free sites minus the loss from occupied sites, a·(1 − y) − b·y. -/
theorem coverage_satisfies_rate_equation (a b t T ys y : ℝ) (ha : 0 < a) (hb : 0 < b) (ht : 0 < t) (eT : T = 1 / (a + b))
    (eys : ys = a / (a + b)) (ey : y = ys * (1 - exp ((-t) / T))) :
    deriv (fun t ↦ a / (a + b) * (1 - exp ((-t) / (1 / (a + b))))) t = a * (1 - y) - b * y := by
  subst ey eys eT
  have hder : HasDerivAt (fun t ↦ a / (a + b) * (1 - exp ((-t) / (1 / (a + b))))) _ t :=
    (((hasDerivAt_id' _).fun_neg.div_const (1 / (a + b))).exp.const_sub 1).const_mul (a / (a + b))
  rw [hder.deriv]
  field_simp
  ring

/-- The expression for the coverage is zero at t = 0. -/
theorem coverage_vanishes_at_start (a b : ℝ) (ha : 0 < a) (hb : 0 < b) :
    a / (a + b) * (1 - exp ((-0) / (1 / (a + b)))) = 0 := by
  norm_num

/-- The stationary fraction of free sites, 1 − ys, equals the nitrogen loss rate b times the time constant T. -/
theorem stationary_free_fraction_eq_loss_rate_mul_time_constant (a b T ys : ℝ) (ha : 0 < a) (hb : 0 < b) (eT : T = 1 / (a + b)) (eys : ys = a / (a + b)) :
    1 - ys = b * T := by
  subst eys eT
  field_simp
  ring

/-- The expression for the added oxide thickness is zero at t = 0. -/
theorem added_oxide_vanishes_at_start (a b v0 : ℝ) (ha : 0 < a) (hb : 0 < b) (hv0 : 0 < v0) :
    v0 * ((1 - a / (a + b)) * 0 + a / (a + b) * (1 / (a + b)) * (1 - exp ((-0) / (1 / (a + b))))) = 0 := by
  norm_num

/-- For t > 0, the added oxide thickness is x = v0·T·(y + b·t): one part is proportional to the coverage reached, the other to the product of loss rate and time. -/
theorem added_oxide_in_terms_of_coverage_and_time (a b v0 t T ys x y : ℝ) (ha : 0 < a) (hb : 0 < b) (hv0 : 0 < v0) (ht : 0 < t)
    (eT : T = 1 / (a + b)) (eys : ys = a / (a + b))
    (ex : x = v0 * ((1 - ys) * t + ys * T * (1 - exp ((-t) / T))))
    (ey : y = ys * (1 - exp ((-t) / T))) :
    x = v0 * T * (y + b * t) := by
  subst ey ex eys eT
  field_simp
  ring

/-- For t > 0, the added oxide thickness equals the straight line X + vinf·t minus the decaying term X·exp(−t/T). -/
theorem added_oxide_eq_line_minus_decaying_exponential (a b v0 t T X vinf ys x : ℝ) (ha : 0 < a) (hb : 0 < b) (hv0 : 0 < v0) (ht : 0 < t)
    (eT : T = 1 / (a + b)) (eX : X = v0 * a / (a + b) ^ 2) (evinf : vinf = v0 * b / (a + b))
    (eys : ys = a / (a + b)) (ex : x = v0 * ((1 - ys) * t + ys * T * (1 - exp ((-t) / T)))) :
    x = X + vinf * t - X * exp ((-t) / T) := by
  subst ex eys evinf eX eT
  field_simp
  ring

/-- The intercept X is the product of the nitrogen-free growth rate v0, the stationary coverage ys and the time constant T. -/
theorem intercept_eq_growth_rate_mul_stationary_coverage_mul_time_constant (a b v0 T X ys : ℝ) (ha : 0 < a) (hb : 0 < b) (hv0 : 0 < v0) (eT : T = 1 / (a + b))
    (eX : X = v0 * a / (a + b) ^ 2) (eys : ys = a / (a + b)) :
    X = v0 * ys * T := by
  subst eys eX eT
  field_simp

/-- The time X/vinf, at which the linear term vinf·t equals the intercept X, is the stationary coverage ys divided by the loss rate b. -/
theorem crossover_time_eq_stationary_coverage_div_loss_rate (a b v0 X vinf ys : ℝ) (ha : 0 < a) (hb : 0 < b) (hv0 : 0 < v0)
    (eX : X = v0 * a / (a + b) ^ 2) (evinf : vinf = v0 * b / (a + b))
    (eys : ys = a / (a + b)) :
    X / vinf = ys / b := by
  subst eys evinf eX
  field_simp

/-- The nitrogen-free growth rate v0, the late-time slope vinf and the intercept X give the rate at which free sites become occupied: a = (v0 − vinf)²/(v0·X). -/
theorem occupation_rate_from_growth_rates_and_intercept (a b v0 X vinf : ℝ) (ha : 0 < a) (hb : 0 < b) (hv0 : 0 < v0)
    (eX : X = v0 * a / (a + b) ^ 2) (evinf : vinf = v0 * b / (a + b)) :
    (v0 - vinf) ^ 2 / (v0 * X) = a := by
  subst evinf eX
  field_simp
  ring

/-- The nitrogen-free growth rate v0, the late-time slope vinf and the intercept X give the nitrogen loss rate: b = vinf·(v0 − vinf)/(v0·X). -/
theorem loss_rate_from_growth_rates_and_intercept (a b v0 X vinf : ℝ) (ha : 0 < a) (hb : 0 < b) (hv0 : 0 < v0)
    (eX : X = v0 * a / (a + b) ^ 2) (evinf : vinf = v0 * b / (a + b)) :
    vinf * (v0 - vinf) / (v0 * X) = b := by
  subst evinf eX
  field_simp
  ring

/-- With the loss rate b set to zero, the expression for the added oxide thickness at t > 0 reduces to (v0/a)·(1 − exp(−a·t)). -/
theorem added_oxide_without_nitrogen_loss (a v0 t : ℝ) (ha : 0 < a) (hv0 : 0 < v0) (ht : 0 < t) (hne : a + 0 ≠ 0)
    (hne1 : 1 / (a + 0) ≠ 0) :
    v0 * ((1 - a / (a + 0)) * t + a / (a + 0) * (1 / (a + 0)) * (1 - exp ((-t) / (1 / (a + 0))))) = v0 / a * (1 - exp ((-a) * t)) := by
  field_simp
  ring

end NitrogenCoverageAndAddedOxideDuring
